import Mathlib

/-!
# State-dependent read coupling in a boosted 3T memory cell

A memory cell stores a one or a zero as the voltage of a floating node, the gate of an n-channel transistor whose source is tied to the read wordline. The node's charge is fixed, the threshold voltage is constant, and an inverted channel follows the wordline potential. At rest the channel is on for a one and off for a zero.

The node has the constant overlap capacitance p to the wordline, the capacitance q to the channel when it is on, and the capacitance r to terminals at fixed potential. A wordline step moves the node by the step times a coupling ratio: (p + q)/(p + q + r) with the channel on, p/(p + r) with it off.

d is a rise of the wordline, and y the node voltage before it, measured from the wordline's rest level. At rest, the one lies u above threshold and the zero w below.
-/

open Real

namespace StateDependentReadCouplingInA

/-- With the channel on, a node that moves by its coupling ratio times the wordline rise has the same charge after the rise as before. The constant threshold term of the charge is left out on both sides. -/
theorem node_charge_unchanged_by_wordline_rise (p q r d y : ℝ) (hp : 0 < p) (hq : 0 < q) (hr : 0 < r) (hd : 0 < d) (hy : 0 < y) :
    (p + q) * (y + (p + q) / (p + q + r) * d - d) + r * (y + (p + q) / (p + q + r) * d) = (p + q + r) * y := by
  field_simp
  ring

/-- The coupling ratio with the channel on exceeds the ratio with the channel off by q r / ((p + r)(p + q + r)). -/
theorem coupling_ratio_difference (p q r : ℝ) (hp : 0 < p) (hq : 0 < q) (hr : 0 < r) :
    (p + q) / (p + q + r) - p / (p + r) = q * r / ((p + r) * (p + q + r)) := by
  field_simp
  ring

/-- When the wordline rises just far enough to turn off the one's channel, the voltage separation of one and zero grows by q/(p + r) per volt of the one's initial overdrive u. -/
theorem separation_gain_per_overdrive_at_channel_turn_off (p q r : ℝ) (hp : 0 < p) (hq : 0 < q) (hr : 0 < r) (hne : 1 - (p + q) / (p + q + r) ≠ 0) :
    ((p + q) / (p + q + r) - p / (p + r)) / (1 - (p + q) / (p + q + r)) = q / (p + r) := by
  grind

/-- When the wordline falls just far enough to turn on the zero's channel, the voltage separation of one and zero goes from u + w to u + w (p + r)/(p + q + r). -/
theorem separation_at_channel_turn_on (p q r u w : ℝ) (hp : 0 < p) (hq : 0 < q) (hr : 0 < r) (hu : 0 < u) (hw : 0 < w)
    (hne : 1 - p / (p + r) ≠ 0) :
    u + w - ((p + q) / (p + q + r) - p / (p + r)) * w / (1 - p / (p + r)) = u + (p + r) / (p + q + r) * w := by
  grind

end StateDependentReadCouplingInA
